import Mathlib

/-!
# Sensitivity of a model core resonance to the screening of two Hg⁺ lines

In a one-resonance model, the 5d core of Hg⁺ removes the fraction x(ω) = S/(Ω² − ω²) of a valence dipole amplitude driven at frequency ω (atomic units). Ω is the core's resonance frequency, and S is the dipole coupling constant times the core's oscillator strength.

The lines 6s → 6p₁/₂ and 6s → 6p₃/₂ are driven at positive frequencies wa and wb and have positive, unequal screened fractions xa and xb. Solving the model for both lines gives the premises Qs = (xb·wb² − xa·wa²)/(xb − xa) and Ss = xa·(Qs − wa²). Here Qs is the squared frequency Ω², assumed nonzero, and Ss is S, so Ss/Qs is the static screened fraction x₀ = x(0).

For x = xa or xb, the expression x·(∂Qs/∂x)/(2·Qs) is the first-order relative change of Ω per relative change of x.
-/

open Real

namespace SensitivityOfAModelCoreResonance

/-- With xb and both driving frequencies fixed, the relative sensitivity of the core resonance to the first line's screened fraction, xa·(∂Ω²/∂xa)/(2Ω²), equals x₀/(2(xb − xa)). -/
theorem resonance_relative_sensitivity_to_first_screened_fraction (xa xb wa wb Qs Ss : ℝ) (hxa : 0 < xa) (hxb : 0 < xb) (hwa : 0 < wa) (hwb : 0 < wb)
    (hne : xb - xa ≠ 0) (hne1 : 2 * Qs ≠ 0) (hne2 : 2 * (xb - xa) ≠ 0) (hne3 : Qs ≠ 0)
    (eQs : Qs = (xb * wb ^ 2 - xa * wa ^ 2) / (xb - xa)) (eSs : Ss = xa * (Qs - wa ^ 2)) :
    xa * deriv (fun xa ↦ (xb * wb ^ 2 - xa * wa ^ 2) / (xb - xa)) xa / (2 * Qs) = Ss / Qs / (2 * (xb - xa)) := by
  subst eSs eQs
  have hder : HasDerivAt (fun xa ↦ (xb * wb ^ 2 - xa * wa ^ 2) / (xb - xa)) _ xa :=
    (((hasDerivAt_id' _).mul_const (wa ^ 2)).const_sub (xb * wb ^ 2)).fun_div ((hasDerivAt_id' _).const_sub xb) hne
  rw [hder.deriv]
  field_simp
  ring

/-- With xa and both driving frequencies fixed, the relative sensitivity of the core resonance to the second line's screened fraction, xb·(∂Ω²/∂xb)/(2Ω²), equals −x₀/(2(xb − xa)). -/
theorem resonance_relative_sensitivity_to_second_screened_fraction (xa xb wa wb Qs Ss : ℝ) (hxa : 0 < xa) (hxb : 0 < xb) (hwa : 0 < wa) (hwb : 0 < wb)
    (hne : xb - xa ≠ 0) (hne1 : 2 * Qs ≠ 0) (hne2 : 2 * (xb - xa) ≠ 0) (hne3 : Qs ≠ 0)
    (eQs : Qs = (xb * wb ^ 2 - xa * wa ^ 2) / (xb - xa)) (eSs : Ss = xa * (Qs - wa ^ 2)) :
    xb * deriv (fun xb ↦ (xb * wb ^ 2 - xa * wa ^ 2) / (xb - xa)) xb / (2 * Qs) = (-(Ss / Qs)) / (2 * (xb - xa)) := by
  subst eSs eQs
  have hder : HasDerivAt (fun xb ↦ (xb * wb ^ 2 - xa * wa ^ 2) / (xb - xa)) _ xb :=
    (((hasDerivAt_id' _).mul_const (wb ^ 2)).sub_const (xa * wa ^ 2)).fun_div ((hasDerivAt_id' _).sub_const xa) hne
  rw [hder.deriv]
  field_simp
  ring

end SensitivityOfAModelCoreResonance
